import Mathlib

/-!
# Valence force constants of a linear symmetric XY₂ molecule

A linear symmetric molecule Y–X–Y vibrates harmonically in the mass-independent potential V = ½·g1·(Δr₁² + Δr₂²) + g2·Δr₁Δr₂ + ½·g3·α², with bond extensions Δr₁, Δr₂ and angular deviation from linearity α. The equilibrium bond length is d0, the mass of X is ma, and that of each Y is mb. Both ps and p denote the mass ratio 2·mb/ma, and k = g2/g1 is the stretch–stretch coupling.

The symmetric stretch, bend and antisymmetric stretch have wavenumbers ω₁, ω₂, ω₃ and squared angular frequencies L1, L2, L3. The following are taken as premises: L1 = (g1 + g2)/mb, L2 = 2(g3/d0²)(1 + ps)/mb and L3 = (g1 − g2)(1 + ps)/mb.

When force constants are inferred from inexact wavenumbers, t·x1 and t·x2 are the relative errors of ω₁ and ω₃, with t a common scale factor.
-/

open Real

namespace ValenceForceConstantsOfALinear

/-- For positive g1 and g2, the bond stretching constant is recovered from the two stretching frequencies as g1 = mb·(L1 + L3/(1 + ps))/2. -/
theorem stretch_constant_from_stretch_frequencies (ma mb g1 g2 L1 ps L3 : ℝ) (hma : 0 < ma) (hmb : 0 < mb) (hg1 : 0 < g1) (hg2 : 0 < g2)
    (eL1 : L1 = (g1 + g2) / mb) (eps : ps = 2 * mb / ma)
    (eL3 : L3 = (g1 - g2) * (1 + ps) / mb) :
    mb * (L1 + L3 / (1 + ps)) / 2 = g1 := by
  subst eL3 eps eL1
  field_simp
  ring

/-- For positive g1 and g2, the stretch–stretch constant is recovered from the two stretching frequencies as g2 = mb·(L1 − L3/(1 + ps))/2. -/
theorem coupling_constant_from_stretch_frequencies (ma mb g1 g2 L1 ps L3 : ℝ) (hma : 0 < ma) (hmb : 0 < mb) (hg1 : 0 < g1) (hg2 : 0 < g2)
    (eL1 : L1 = (g1 + g2) / mb) (eps : ps = 2 * mb / ma)
    (eL3 : L3 = (g1 - g2) * (1 + ps) / mb) :
    mb * (L1 - L3 / (1 + ps)) / 2 = g2 := by
  subst eL3 eps eL1
  field_simp
  ring

/-- The bending constant divided by the squared bond length is recovered from the bending frequency as g3/d0² = mb·L2/(2(1 + ps)). -/
theorem bending_constant_over_squared_bond_length_from_bend_frequency (ma mb g3 d0 ps L2 : ℝ) (hma : 0 < ma) (hmb : 0 < mb) (hg3 : 0 < g3) (hd0 : 0 < d0)
    (eps : ps = 2 * mb / ma) (eL2 : L2 = 2 * (g3 / d0 ^ 2) * (1 + ps) / mb) :
    mb * L2 / (2 * (1 + ps)) = g3 / d0 ^ 2 := by
  subst eL2 eps
  field_simp

/-- The fraction ma·ps²/(ma·ps² + 2·mb), which is the share of the kinetic energy on X when it moves ps times as fast as each Y, equals ps/(1 + ps). -/
theorem central_atom_kinetic_energy_fraction (ma mb ps : ℝ) (hma : 0 < ma) (hmb : 0 < mb) (eps : ps = 2 * mb / ma) :
    ma * ps ^ 2 / (ma * ps ^ 2 + 2 * mb) = ps / (1 + ps) := by
  subst eps
  field_simp
  ring

/-- At fixed mb, g3 and d0, the isotope exponent ∂ln ω₂/∂ln ma of the bend, written as ma·(∂L2/∂ma)/(2·L2), equals −½·ps/(1 + ps). -/
theorem bend_isotope_exponent_central_mass (ma mb g3 d0 ps L2 : ℝ) (hma : 0 < ma) (hmb : 0 < mb) (hg3 : 0 < g3) (hd0 : 0 < d0)
    (eps : ps = 2 * mb / ma) (eL2 : L2 = 2 * (g3 / d0 ^ 2) * (1 + ps) / mb) :
    ma * deriv (fun ma ↦ 2 * (g3 / d0 ^ 2) * (1 + 2 * mb / ma) / mb) ma / (2 * L2) = (-ps) / (1 + ps) / 2 := by
  subst eL2 eps
  have hder : HasDerivAt (fun ma ↦ 2 * (g3 / d0 ^ 2) * (1 + 2 * mb / ma) / mb) _ ma :=
    ((((hasDerivAt_const _ (2 * mb)).fun_div (hasDerivAt_id' _) (by positivity)).const_add 1).const_mul (2 * (g3 / d0 ^ 2))).div_const mb
  rw [hder.deriv]
  field_simp
  ring

/-- At fixed ma, g3 and d0, the isotope exponent ∂ln ω₂/∂ln mb of the bend, written as mb·(∂L2/∂mb)/(2·L2), equals −½·(1 − ps/(1 + ps)). -/
theorem bend_isotope_exponent_outer_mass (ma mb g3 d0 ps L2 : ℝ) (hma : 0 < ma) (hmb : 0 < mb) (hg3 : 0 < g3) (hd0 : 0 < d0)
    (eps : ps = 2 * mb / ma) (eL2 : L2 = 2 * (g3 / d0 ^ 2) * (1 + ps) / mb) :
    mb * deriv (fun mb ↦ 2 * (g3 / d0 ^ 2) * (1 + 2 * mb / ma) / mb) mb / (2 * L2) = (-(1 - ps / (1 + ps))) / 2 := by
  subst eL2 eps
  have hder : HasDerivAt (fun mb ↦ 2 * (g3 / d0 ^ 2) * (1 + 2 * mb / ma) / mb) _ mb :=
    (((((hasDerivAt_id' _).const_mul 2).div_const ma).const_add 1).const_mul (2 * (g3 / d0 ^ 2))).fun_div (hasDerivAt_id' _) (by positivity)
  rw [hder.deriv]
  field_simp
  ring

/-- The derivative of the ratio ω₃/ω₁ = √((1 + p)(1 − k)/(1 + k)) with respect to the coupling k is −√(1 + p) at k = 0. -/
theorem stretch_ratio_slope_at_zero_coupling (p : ℝ) (hp : 0 < p) :
    deriv (fun k ↦ √((1 + p) * (1 - k) / (1 + k))) 0 = -√(1 + p) := by
  have hder : HasDerivAt (fun k ↦ √((1 + p) * (1 - k) / (1 + k))) _ 0 :=
    ((((hasDerivAt_id' _).const_sub 1).const_mul (1 + p)).fun_div ((hasDerivAt_id' _).const_add 1) (by positivity)).sqrt (by positivity)
  rw [hder.deriv]
  grind

/-- The inferred stretching constant divided by the true g1 is taken as ((1 + k)(1 + t·x1)² + (1 − k)(1 + t·x2)²)/2. For positive k, x1 and x2, its derivative with respect to t at t = 0 is (1 + k)·x1 + (1 − k)·x2. -/
theorem stretch_constant_first_order_error (x1 x2 k : ℝ) (hx1 : 0 < x1) (hx2 : 0 < x2) (hk : 0 < k) :
    deriv (fun t ↦ ((1 + k) * (1 + t * x1) ^ 2 + (1 - k) * (1 + t * x2) ^ 2) / 2) 0 = (1 + k) * x1 + (1 - k) * x2 := by
  have hder : HasDerivAt (fun t ↦ ((1 + k) * (1 + t * x1) ^ 2 + (1 - k) * (1 + t * x2) ^ 2) / 2) _ 0 :=
    ((((((hasDerivAt_id' _).mul_const x1).const_add 1).fun_pow 2).const_mul (1 + k)).fun_add (((((hasDerivAt_id' _).mul_const x2).const_add 1).fun_pow 2).const_mul (1 - k))).div_const 2
  rw [hder.deriv]
  ring

/-- The inferred stretch–stretch constant divided by the true g1 is taken as ((1 + k)(1 + t·x1)² − (1 − k)(1 + t·x2)²)/2. For positive k, x1 and x2, its derivative with respect to t at t = 0 is (1 + k)·x1 − (1 − k)·x2. -/
theorem coupling_constant_first_order_error (x1 x2 k : ℝ) (hx1 : 0 < x1) (hx2 : 0 < x2) (hk : 0 < k) :
    deriv (fun t ↦ ((1 + k) * (1 + t * x1) ^ 2 - (1 - k) * (1 + t * x2) ^ 2) / 2) 0 = (1 + k) * x1 - (1 - k) * x2 := by
  have hder : HasDerivAt (fun t ↦ ((1 + k) * (1 + t * x1) ^ 2 - (1 - k) * (1 + t * x2) ^ 2) / 2) _ 0 :=
    ((((((hasDerivAt_id' _).mul_const x1).const_add 1).fun_pow 2).const_mul (1 + k)).fun_sub (((((hasDerivAt_id' _).mul_const x2).const_add 1).fun_pow 2).const_mul (1 - k))).div_const 2
  rw [hder.deriv]
  ring

end ValenceForceConstantsOfALinear
